import Mathlib

/-!
# Two close trap emission rates in a three-mode model

Two electron traps in a model n-GaN depletion layer emit at the rates e(1 + d/2) and e(1 − d/2), so d is the rate difference divided by the mean rate e, with 0 < d < 2. The remaining capacitance deficit is y(t) = (A/2)[exp(−e(1 + d/2)t) + exp(−e(1 − d/2)t)], where A is its initial value.

The coefficients c0, c1 and c2 are the integrals of y(t)φₙ(t) over t > 0 for n = 0, 1, 2, in units of A/√(2e). The modes are φₙ(t) = √(2e) exp(−et) Lₙ(2et), with Lₙ the Laguerre polynomials. The ratio c1/c0 is called r. A single exponential with the same c0 and c1 has the third coefficient c1²/c0.
-/

open Real

namespace TwoCloseTrapEmissionRatesIn

/-- The terms of the two traps in the first mode, 1/(2 + d/2) and 1/(2 − d/2), add up to c0 = 16/(16 − d²). -/
theorem sum_of_trap_terms_eq_c0 (d c0 : ℝ) (hd : 0 < d) (hne : 16 - d ^ 2 ≠ 0) (hne1 : 2 - d / 2 ≠ 0)
    (ec0 : c0 = 16 / (16 - d ^ 2)) :
    1 / (2 + d / 2) + 1 / (2 - d / 2) = c0 := by
  subst ec0
  grind

/-- The terms of the two traps in the second mode, (d/2)/(2 + d/2)² and −(d/2)/(2 − d/2)², add up to c1 = −32d²/(16 − d²)². -/
theorem sum_of_trap_terms_eq_c1 (d c1 : ℝ) (hd : 0 < d) (hne : (16 - d ^ 2) ^ 2 ≠ 0) (hne1 : (2 - d / 2) ^ 2 ≠ 0)
    (ec1 : c1 = (-32) * d ^ 2 / (16 - d ^ 2) ^ 2) :
    d / 2 / (2 + d / 2) ^ 2 - d / 2 / (2 - d / 2) ^ 2 = c1 := by
  subst ec1
  grind

/-- With the given closed forms of c0, c1 and c2, the third coefficient of the trap pair differs from the single-exponential value c1²/c0 by c2 − c1²/c0 = 16d²/(16 − d²)². -/
theorem third_mode_misfit_of_single_exponential (d c0 c1 c2 : ℝ) (hd : 0 < d) (hne : 16 - d ^ 2 ≠ 0) (hne1 : (16 - d ^ 2) ^ 2 ≠ 0)
    (hne2 : (16 - d ^ 2) ^ 3 ≠ 0) (hne3 : c0 ≠ 0) (ec0 : c0 = 16 / (16 - d ^ 2))
    (ec1 : c1 = (-32) * d ^ 2 / (16 - d ^ 2) ^ 2)
    (ec2 : c2 = 16 * d ^ 2 * (16 + 3 * d ^ 2) / (16 - d ^ 2) ^ 3) :
    c2 - c1 ^ 2 / c0 = 16 * d ^ 2 / (16 - d ^ 2) ^ 2 := by
  subst ec2 ec1 ec0
  field_simp
  ring

/-- With the given closed forms of c0 and c1, the ratio c1/c0 equals r = −2d²/(16 − d²). -/
theorem ratio_of_second_to_first_coefficient (d c0 c1 r : ℝ) (hd : 0 < d) (hne : 16 - d ^ 2 ≠ 0) (hne1 : (16 - d ^ 2) ^ 2 ≠ 0)
    (hne2 : c0 ≠ 0) (ec0 : c0 = 16 / (16 - d ^ 2))
    (ec1 : c1 = (-32) * d ^ 2 / (16 - d ^ 2) ^ 2) (er : r = (-2) * d ^ 2 / (16 - d ^ 2)) :
    c1 / c0 = r := by
  subst er ec1 ec0
  field_simp
  ring

end TwoCloseTrapEmissionRatesIn
